import Mathlib

/-!
# Vacuum polarization in hydrogen-like ions: algebraic steps for the Uehling and contact shifts

One-loop vacuum polarization lowers the S levels of a hydrogen-like ion such as Li²⁺. The premises are an infinitely heavy point nucleus, Schrödinger states, Zα ≪ 1 and first-order perturbation theory, with ħ = c = 1.

M is the electron mass, al the fine-structure constant α, zz the nuclear charge number Z, za the product Zα, n the principal quantum number and q the magnitude of the momentum transfer.

The electron–nucleus Uehling potential is −(Zα/r)(α/π) ∫₀¹ dv v²(1 − v²/3) exp(−μr)/y², where y = √(1 − v²) and μ = 2M/y. In the last theorem alone, y means Zα√(1 − v²). The contact approximation to this potential is −(4/15)Zα²δ³(r)/M². With β = ZαM, the nS density at the origin is β³/(πn³), and the 1S average of exp(−μr)/r is 4β³/(μ + 2β)². These expressions are taken as given.
-/

open Real

namespace VacuumPolarizationInHydrogenLikeIons

/-- For positive q, y and M, the factor q²/(4M² + y²q²) in the vacuum-polarization integrand equals (1/y²) q²/(q² + μ²), with Yukawa mass μ = 2M/y. -/
theorem loop_integrand_factor_in_yukawa_form (q y M : ℝ) (hq : 0 < q) (hy : 0 < y) (hM : 0 < M) :
    1 / y ^ 2 * q ^ 2 / (q ^ 2 + (2 * M / y) ^ 2) = q ^ 2 / (4 * M ^ 2 + y ^ 2 * q ^ 2) := by
  field_simp
  ring

/-- For y > 0, standing here for Zα√(1 − v²), the factor 1/(1 + y)² in the integrand of the 1S Uehling shift exceeds its linear approximation 1 − 2y by exactly y²(3 + 2y)/(1 + y)². -/
theorem inverse_square_factor_minus_linear_approximation (y : ℝ) (hy : 0 < y) :
    1 / (1 + y) ^ 2 - (1 - 2 * y) = y ^ 2 * (3 + 2 * y) / (1 + y) ^ 2 := by
  field_simp
  ring

end VacuumPolarizationInHydrogenLikeIons
